import Mathlib

/-!
# Ammonia and hydrogen chloride in the exhaust of a boron nitride reactor

A reactor grows boron nitride by BCl₃ + NH₃ → BN(s) + 3 HCl, the only reaction considered. Nitrogen is an inert diluent, and the nitride leaves the gas as a solid. All amounts are per mole of BCl₃ fed: r is the ammonia feed in moles, dd the nitrogen feed, and s = 1 + r + dd the total feed. The conversion x is the fraction of BCl₃ that has reacted. The exhaust then has the mole fractions (r − x)/(s + x) of ammonia and 3x/(s + x) of hydrogen chloride, the two gases that can combine to solid ammonium chloride. Their product is three times x(r − x)/(s + x)². The symbol xs denotes the conversion rs/(r + 2s), at which the derivative of this expression with respect to x is zero.
-/

open Real

namespace AmmoniaAndHydrogenChlorideInThe

/-- The amounts of BCl₃, NH₃, HCl and N₂ in the exhaust add up to the total feed plus the conversion x. -/
theorem exhaust_total_eq_feed_total_add_conversion (x r dd : ℝ) (hx : 0 < x) (hr : 0 < r) (hdd : 0 < dd) :
    1 - x + (r - x) + 3 * x + dd = 1 + r + dd + x := by
  ring

/-- The derivative with respect to the conversion x of one third of the product of the ammonia and hydrogen chloride mole fractions is (rs − (r + 2s)x)/(s + x)³. -/
theorem deriv_third_of_mole_fraction_product (x r s : ℝ) (hx : 0 < x) (hr : 0 < r) (hs : 0 < s) :
    deriv (fun x ↦ x * (r - x) / (s + x) ^ 2) x = (r * s - (r + 2 * s) * x) / (s + x) ^ 3 := by
  have hder : HasDerivAt (fun x ↦ x * (r - x) / (s + x) ^ 2) _ x :=
    ((hasDerivAt_id' _).fun_mul ((hasDerivAt_id' _).const_sub r)).fun_div (((hasDerivAt_id' _).const_add s).fun_pow 2) (by positivity)
  rw [hder.deriv]
  field_simp
  ring

/-- At the conversion xs = rs/(r + 2s), one third of the product of the ammonia and hydrogen chloride mole fractions equals r²/(4s(r + s)). -/
theorem third_of_mole_fraction_product_at_stationary_conversion (r s xs : ℝ) (hr : 0 < r) (hs : 0 < s) (exs : xs = r * s / (r + 2 * s)) :
    xs * (r - xs) / (s + xs) ^ 2 = r ^ 2 / (4 * s * (r + s)) := by
  subst exs
  field_simp
  ring

end AmmoniaAndHydrogenChlorideInThe
